import Mathlib

/-!
# Silicon deposition with transport and surface reaction in series

A silicon film grows in steady state from a precursor that carries one silicon atom per molecule. Gas transport supplies the flux hg·(Cb − Cₛ), and a first-order surface reaction consumes ks·Cₛ, where Cₛ is the precursor concentration at the surface. Cb is the concentration in the bulk gas, hg the transfer coefficient, ks the surface rate coefficient and Ns the number of atoms per volume of film. The growth rate is Gs = (Cb/Ns)·ks·hg/(ks + hg), and r = ks/hg.

For the temperature dependence, b = 1/(k_B·T), and kb = A·exp(−Ea·b) is the surface rate coefficient at b, with constant prefactor A and activation energy Ea; hg is constant. The apparent activation energy is minus the derivative of the logarithm of the growth rate with respect to b. At fixed precursor partial pressure P, the bulk concentration is P·b (ideal gas at the surface temperature).
-/

open Real

namespace SiliconDepositionWithTransportAndSurface

/-- The reciprocal growth rate is Ns/Cb times the sum of a transport resistance 1/hg and a reaction resistance 1/ks. -/
theorem inv_growth_rate_eq_sum_of_resistances (Cb Ns hg ks Gs : ℝ) (hCb : 0 < Cb) (hNs : 0 < Ns) (hhg : 0 < hg) (hks : 0 < ks)
    (eGs : Gs = Cb / Ns * ks * hg / (ks + hg)) :
    1 / Gs = Ns / Cb * (1 / hg + 1 / ks) := by
  subst eGs
  field_simp

/-- When the surface rate coefficient equals the transfer coefficient hg, the growth rate is Cb·hg/(2·Ns), half the transport-limited rate Cb·hg/Ns. -/
theorem growth_rate_at_crossover (Cb Ns hg : ℝ) (hCb : 0 < Cb) (hNs : 0 < Ns) (hhg : 0 < hg) :
    Cb / Ns * hg * hg / (hg + hg) = Cb * hg / (2 * Ns) := by
  field_simp
  ring

/-- The logarithmic derivative of the growth rate with respect to the logarithm of hg, at fixed Cb, Ns and ks, is ks/(ks + hg). -/
theorem growth_rate_sensitivity_to_transfer_coefficient (Cb Ns hg ks : ℝ) (hCb : 0 < Cb) (hNs : 0 < Ns) (hhg : 0 < hg) (hks : 0 < ks) :
    hg * deriv (fun hg ↦ log (Cb / Ns * ks * hg / (ks + hg))) hg = ks / (ks + hg) := by
  have hder : HasDerivAt (fun hg ↦ log (Cb / Ns * ks * hg / (ks + hg))) _ hg :=
    (((hasDerivAt_id' _).const_mul (Cb / Ns * ks)).fun_div ((hasDerivAt_id' _).const_add ks) (by positivity)).log (by positivity)
  rw [hder.deriv]
  field_simp
  ring

/-- At fixed bulk concentration, the apparent activation energy of growth is Ea·hg/(hg + kb). -/
theorem apparent_activation_energy_at_fixed_concentration (Cb Ns hg Ea b A kb : ℝ) (hCb : 0 < Cb) (hNs : 0 < Ns) (hhg : 0 < hg) (hEa : 0 < Ea)
    (hb : 0 < b) (hA : 0 < A) (ekb : kb = A * exp ((-Ea) * b)) :
    -deriv (fun b ↦ log (Cb / Ns * (A * exp ((-Ea) * b)) * hg / (A * exp ((-Ea) * b) + hg))) b = Ea * hg / (hg + kb) := by
  subst ekb
  have hder : HasDerivAt (fun b ↦ log (Cb / Ns * (A * exp ((-Ea) * b)) * hg / (A * exp ((-Ea) * b) + hg))) _ b :=
    ((((((hasDerivAt_id' _).const_mul (-Ea)).exp.const_mul A).const_mul (Cb / Ns)).mul_const hg).fun_div ((((hasDerivAt_id' _).const_mul (-Ea)).exp.const_mul A).add_const hg) (by positivity)).log (by positivity)
  rw [hder.deriv]
  field_simp
  ring

/-- The factor r/(1 + r)², which sets the curvature of the Arrhenius plot at fixed bulk concentration, equals 1/4 minus (1 − r)²/(4·(1 + r)²). -/
theorem arrhenius_curvature_factor_eq_quarter_sub (r : ℝ) (hr : 0 < r) :
    r / (1 + r) ^ 2 = 1 / 4 - (1 - r) ^ 2 / (4 * (1 + r) ^ 2) := by
  field_simp
  ring

/-- At fixed partial pressure of the precursor, the apparent activation energy of growth is Ea·hg/(hg + kb) − 1/b, where 1/b is the thermal energy k_B·T. -/
theorem apparent_activation_energy_at_fixed_partial_pressure (Ns hg Ea b A P kb : ℝ) (hNs : 0 < Ns) (hhg : 0 < hg) (hEa : 0 < Ea) (hb : 0 < b)
    (hA : 0 < A) (hP : 0 < P) (ekb : kb = A * exp ((-Ea) * b)) :
    -deriv (fun b ↦ log (P * b / Ns * (A * exp ((-Ea) * b)) * hg / (A * exp ((-Ea) * b) + hg))) b = Ea * hg / (hg + kb) - 1 / b := by
  subst ekb
  have hder : HasDerivAt (fun b ↦ log (P * b / Ns * (A * exp ((-Ea) * b)) * hg / (A * exp ((-Ea) * b) + hg))) _ b :=
    ((((((hasDerivAt_id' _).const_mul P).div_const Ns).fun_mul (((hasDerivAt_id' _).const_mul (-Ea)).exp.const_mul A)).mul_const hg).fun_div ((((hasDerivAt_id' _).const_mul (-Ea)).exp.const_mul A).add_const hg) (by positivity)).log (by positivity)
  rw [hder.deriv]
  field_simp
  ring

end SiliconDepositionWithTransportAndSurface
